import Mathlib

/-!
# Shear field of a screw dislocation below a free surface

A straight screw dislocation lies parallel to the free surface of an isotropic, linear elastic half-space. Its field is modelled by adding an image line of opposite sign above the surface. Here z is the depth below the surface, d is the depth of the dislocation, and x is the horizontal distance from the vertical plane through it. Up to the choice of branch, the displacement along the line is b/(2π) times the difference arctan((z − d)/x) − arctan((z + d)/x), where b is the magnitude of the Burgers vector. The symbol sx stands for the closed form of the x-derivative of this difference. With the shear modulus μ, the shear stress σ_xy is μb/(2π) times the x-derivative, and σ_zy is μb/(2π) times the z-derivative.
-/

open Real

namespace ShearFieldOfAScrewDislocation

/-- For x > 0, the derivative of the arctangent difference with respect to x is sx, the sum of one term from the dislocation and one from its image. -/
theorem x_derivative_of_screw_displacement (x z d sx : ℝ) (hx : 0 < x) (hz : 0 < z) (hd : 0 < d) (hne : x ^ 2 + (z - d) ^ 2 ≠ 0)
    (esx : sx = (d - z) / (x ^ 2 + (z - d) ^ 2) + (z + d) / (x ^ 2 + (z + d) ^ 2)) :
    deriv (fun x ↦ arctan ((z - d) / x) - arctan ((z + d) / x)) x = sx := by
  subst esx
  have hder : HasDerivAt (fun x ↦ arctan ((z - d) / x) - arctan ((z + d) / x)) _ x :=
    ((hasDerivAt_const _ (z - d)).fun_div (hasDerivAt_id' _) (by positivity)).arctan.fun_sub ((hasDerivAt_const _ (z + d)).fun_div (hasDerivAt_id' _) (by positivity)).arctan
  rw [hder.deriv]
  field_simp
  ring

/-- At the surface z = 0, the derivative of the arctangent difference with respect to depth is zero for every x > 0. The shear stress σ_zy therefore vanishes there. -/
theorem z_derivative_zero_at_free_surface (x d : ℝ) (hx : 0 < x) (hd : 0 < d) :
    deriv (fun z ↦ arctan ((z - d) / x) - arctan ((z + d) / x)) 0 = 0 := by
  have hder : HasDerivAt (fun z ↦ arctan ((z - d) / x) - arctan ((z + d) / x)) _ 0 :=
    (((hasDerivAt_id' _).sub_const d).div_const x).arctan.fun_sub (((hasDerivAt_id' _).add_const d).div_const x).arctan
  rw [hder.deriv]
  ring

/-- On the vertical plane x = 0, away from the dislocation itself, the expression for sx reduces to 1/(d − z) + 1/(d + z). -/
theorem shear_factor_on_plane_of_dislocation (z d : ℝ) (hz : 0 < z) (hd : 0 < d) (hne : 0 ^ 2 + (z - d) ^ 2 ≠ 0)
    (hne1 : 0 ^ 2 + (z + d) ^ 2 ≠ 0) (hne2 : d - z ≠ 0) :
    (d - z) / (0 ^ 2 + (z - d) ^ 2) + (z + d) / (0 ^ 2 + (z + d) ^ 2) = 1 / (d - z) + 1 / (d + z) := by
  field_simp
  ring

end ShearFieldOfAScrewDislocation
